import Mathlib

/-!
# Lengthening rate of a precipitate plate with capillarity

A precipitate plate lengthens into a supersaturated matrix by diffusion of solute to its edge, a half-cylinder of radius rr. Dif is the solute diffusivity in the matrix, and the diffusion length ahead of the edge is al·rr, with al a constant number. The atom fractions of solute are xo in the matrix far from the plate, xe in the matrix at a flat interface, xrs in the matrix at the curved edge, and xc in the plate. The edge is in local equilibrium, and xrs follows a capillary law linear in 1/rr. At the critical radius rcr, xrs equals xo. The supersaturation (xo − xe)/(xc − xe) is called OmS in the first theorem and Om in the second. There x is the edge radius divided by the critical radius, and (x − 1)/(x(x − Om)) is the lengthening rate multiplied by al·rcr/(Dif·Om).
-/

open Real

namespace LengtheningRateOfAPrecipitatePlate

/-- With the linear capillary law for the matrix composition at the edge, the lengthening rate given by the solute balance, Dif(xo − xrs)/(al·rr·(xc − xrs)), equals (Dif·OmS/(al·rr))·(1 − rcr/rr)/(1 − OmS·rcr/rr). -/
theorem lengthening_rate_eq_of_linear_capillary_law (Dif al rr rcr xe xo xc OmS xrs : ℝ) (hDif : 0 < Dif) (hal : 0 < al) (hrr : 0 < rr)
    (hrcr : 0 < rcr) (hxe : 0 < xe) (hxo : 0 < xo) (hxc : 0 < xc) (hne : xc - xe ≠ 0)
    (hne1 : al * rr * (xc - xrs) ≠ 0) (hne2 : 1 - OmS * rcr / rr ≠ 0)
    (eOmS : OmS = (xo - xe) / (xc - xe)) (exrs : xrs = xe + (xo - xe) * rcr / rr) :
    Dif * (xo - xrs) / (al * rr * (xc - xrs)) = Dif * OmS / (al * rr) * (1 - rcr / rr) / (1 - OmS * rcr / rr) := by
  subst exrs eOmS
  field_simp
  ring

/-- The derivative of the scaled lengthening rate (x − 1)/(x(x − Om)) with respect to the scaled radius x is (2x − Om − x²)/(x(x − Om))². -/
theorem deriv_scaled_lengthening_rate_wrt_scaled_radius (x Om : ℝ) (hx : 0 < x) (hOm : 0 < Om) (hne : x * (x - Om) ≠ 0)
    (hne1 : (x * (x - Om)) ^ 2 ≠ 0) :
    deriv (fun x ↦ (x - 1) / (x * (x - Om))) x = (2 * x - Om - x ^ 2) / (x * (x - Om)) ^ 2 := by
  have hder : HasDerivAt (fun x ↦ (x - 1) / (x * (x - Om))) _ x :=
    ((hasDerivAt_id' _).sub_const 1).fun_div ((hasDerivAt_id' _).fun_mul ((hasDerivAt_id' _).sub_const Om)) hne
  rw [hder.deriv]
  ring

end LengtheningRateOfAPrecipitatePlate
